import Mathlib

/-!
# Round-off error of the Scharfetter–Gummel electron current

A mesh edge of length h runs from node 0 to node 1 in a semiconductor. Temperature, electron diffusion coefficient D and current density are constant along it, the electrostatic potential is linear, and Boltzmann statistics and the Einstein relation hold. The electron densities at the nodes are n0 and n1, q is the elementary charge, and d is the potential at node 1 minus that at node 0, divided by the thermal voltage kT/q. The slope is g = d/h. With the Bernoulli function B(x) = x/(exp(x) − 1), Bp = B(d) and Bm = B(−d).

Jex is the conventional electron current density, positive from node 0 to node 1, for the exact densities. Jpert is the same expression with the stored densities n1(1 + u) and n0(1 − u), where u is the size of the relative storage error. At zero current, the largest error is 2·u·q·D·n0·g/(1 − exp(−g·h)) for g ≠ 0.
-/

open Real

namespace RoundOffErrorOfTheScharfetter

/-- If the density at node 1 is stored too large and the density at node 0 too small, both by the relative error u, the computed Scharfetter–Gummel current density exceeds the exact one by 2·u·q·D·n0·Bm/h + u·Jex. -/
theorem current_error_of_opposite_density_errors (n0 n1 d h D u q Bm Bp Jex Jpert : ℝ) (hn0 : 0 < n0) (hn1 : 0 < n1) (hd : 0 < d)
    (hh : 0 < h) (hD : 0 < D) (hu : 0 < u) (hq : 0 < q) (hne : exp (-d) - 1 ≠ 0)
    (hne1 : exp d - 1 ≠ 0) (eBm : Bm = (-d) / (exp (-d) - 1)) (eBp : Bp = d / (exp d - 1))
    (eJex : Jex = q * D / h * (n1 * Bp - n0 * Bm))
    (eJpert : Jpert = q * D / h * (n1 * (1 + u) * Bp - n0 * (1 - u) * Bm)) :
    Jpert - Jex = 2 * u * q * D * n0 * Bm / h + u * Jex := by
  subst eJpert eJex eBp eBm
  ring

/-- For a fixed slope g > 0, the factor g/(1 − exp(−g·h)) of the largest zero-current error has the derivative −g²·exp(−g·h)/(1 − exp(−g·h))² with respect to the edge length h. -/
theorem deriv_zero_current_error_factor_wrt_edge_length (h g : ℝ) (hh : 0 < h) (hg : 0 < g) (hne : 1 - exp ((-g) * h) ≠ 0)
    (hne1 : (1 - exp ((-g) * h)) ^ 2 ≠ 0) :
    deriv (fun h ↦ g / (1 - exp ((-g) * h))) h = (-g ^ 2) * exp ((-g) * h) / (1 - exp ((-g) * h)) ^ 2 := by
  have hder : HasDerivAt (fun h ↦ g / (1 - exp ((-g) * h))) _ h :=
    (hasDerivAt_const _ g).fun_div (((hasDerivAt_id' _).const_mul (-g)).exp.const_sub 1) hne
  rw [hder.deriv]
  ring

end RoundOffErrorOfTheScharfetter
